import Mathlib

/-!
# Gibbs entropy and phase-space flow: the entropy integrand and motion with friction

An ensemble with phase-space density ρ has Gibbs entropy ∫F(ρ) dz. Under a flow of divergence Λ, this integral changes at the rate ∫(F − ρF′)Λ dz, if surface terms vanish. Here rr is ρ, kk is Boltzmann's constant k, G0 is the reference volume Γ₀, and Fent is F = −kρ ln(Γ₀ρ).

Throughout, t > 0 is time and x an initial position; xfwd is the position at time t in an example one-dimensional flow.

For friction, Np otherwise free particles of mass m move in three dimensions, each momentum component p feeling the force −γp, with gam = γ > 0. For one component, y is the initial momentum and pfr the momentum at time t. A Gaussian position–momentum distribution has entropy k[1 + ln(2πε/Γ₀)], with ε the square root of its covariance determinant. The product of the positive constants w and b stands for the initial ε/Γ₀.
-/

open Real

namespace GibbsEntropyAndPhaseSpaceFlow

/-- For the entropy integrand F(ρ) = −kρ ln(Γ₀ρ) at positive density, F − ρF′ = kρ. -/
theorem entropy_integrand_sub_density_mul_deriv (kk G0 rr Fent : ℝ) (hkk : 0 < kk) (hG0 : 0 < G0) (hrr : 0 < rr)
    (eFent : Fent = (-kk) * rr * log (G0 * rr)) :
    Fent - rr * deriv (fun rr ↦ (-kk) * rr * log (G0 * rr)) rr = kk * rr := by
  subst eFent
  have hder : HasDerivAt (fun rr ↦ (-kk) * rr * log (G0 * rr)) _ rr :=
    ((hasDerivAt_id' _).const_mul (-kk)).fun_mul (((hasDerivAt_id' _).const_mul G0).log (by positivity))
  rw [hder.deriv]
  field_simp
  ring

/-- The trajectory xfwd = arsinh(exp(−t) sinh x) has velocity −tanh(xfwd). -/
theorem arsinh_trajectory_has_velocity_neg_tanh (x t xfwd : ℝ) (ht : 0 < t) (exfwd : xfwd = arsinh (exp (-t) * sinh x)) :
    deriv (fun t ↦ arsinh (exp (-t) * sinh x)) t = -tanh xfwd := by
  subst exfwd
  have hder : HasDerivAt (fun t ↦ arsinh (exp (-t) * sinh x)) _ t :=
    ((hasDerivAt_id' _).fun_neg.exp.mul_const (sinh x)).arsinh
  rw [hder.deriv]
  simp
  ring

/-- The time derivative of the Gaussian entropy expression 1 + ln(2π·w·b·exp(−γt)), multiplied by k and by the number 3·Np of position–momentum pairs, equals −3·Np·k·γ. -/
theorem gaussian_entropy_expression_rate_under_friction (t w b gam kk Np : ℝ) (ht : 0 < t) (hw : 0 < w) (hb : 0 < b) (hgam : 0 < gam)
    (hkk : 0 < kk) (hNp : 0 < Np) :
    3 * Np * kk * deriv (fun t ↦ 1 + log (2 * π * w * b * exp ((-gam) * t))) t = (-3) * Np * kk * gam := by
  have hder : HasDerivAt (fun t ↦ 1 + log (2 * π * w * b * exp ((-gam) * t))) _ t :=
    ((((hasDerivAt_id' _).const_mul (-gam)).exp.const_mul (2 * π * w * b)).log (by positivity)).const_add 1
  rw [hder.deriv]
  field_simp

/-- The position x + y(1 − exp(−γt))/(mγ) has time derivative pfr/m, where pfr = y·exp(−γt) is the damped momentum. -/
theorem damped_position_has_velocity_momentum_div_mass (x y t gam m pfr : ℝ) (ht : 0 < t) (hgam : 0 < gam) (hm : 0 < m)
    (epfr : pfr = y * exp ((-gam) * t)) :
    deriv (fun t ↦ x + y * (1 - exp ((-gam) * t)) / (m * gam)) t = pfr / m := by
  subst epfr
  have hder : HasDerivAt (fun t ↦ x + y * (1 - exp ((-gam) * t)) / (m * gam)) _ t :=
    (((((hasDerivAt_id' _).const_mul (-gam)).exp.const_sub 1).const_mul y).div_const (m * gam)).const_add x
  rw [hder.deriv]
  field_simp

end GibbsEntropyAndPhaseSpaceFlow
